import Mathlib

/-!
# Light-driven copper transfer across a p–n junction: slopes of the light–current relation

An illuminated p–n junction (ideality factor 1, saturation current I_s, photocurrent I_L) drives copper transfer between two equal electrodes through an electrolyte of resistance R. The premises are ohmic contacts, fixed ion concentrations and one redox couple with symmetric one-electron kinetics, with exchange current I₀ and natural-logarithm Tafel slopes 2V_T, where V_T = kT/e.

In the theorems, x = I/I₀ is the dimensionless cell current, sp = I₀/I_s is the ratio of exchange to saturation current, and rp = I₀R/V_T is the dimensionless resistance; log is the natural logarithm. Equating the junction voltage to the two overpotential magnitudes plus the ohmic drop gives the dimensionless photocurrent L = I_L/I_s as

L = sp·x + exp(4·arsinh(x/2) + rp·x) − 1.

In the ohmic regime, x ≫ 1 and sp·x ≪ L, this becomes L ≈ x⁴·exp(rp·x). The theorems take these two expressions as given and compute their slopes.
-/

open Real

namespace LightDrivenCopperTransferAcrossA

/-- For positive sp and rp, the derivative of the dimensionless photocurrent L = sp·x + exp(4·arsinh(x/2) + rp·x) − 1 with respect to the dimensionless cell current x equals sp + 2 + rp at x = 0. -/
theorem photocurrent_slope_at_zero_cell_current (sp rp : ℝ) (hsp : 0 < sp) (hrp : 0 < rp) :
    deriv (fun x ↦ sp * x + exp (4 * arsinh (x / 2) + rp * x) - 1) 0 = sp + 2 + rp := by
  have hder : HasDerivAt (fun x ↦ sp * x + exp (4 * arsinh (x / 2) + rp * x) - 1) _ 0 :=
    (((hasDerivAt_id' _).const_mul sp).fun_add ((((hasDerivAt_id' _).div_const 2).arsinh.const_mul 4).fun_add ((hasDerivAt_id' _).const_mul rp)).exp).sub_const 1
  rw [hder.deriv]
  simp
  ring

/-- For positive x and rp, the ohmic form L = x⁴·exp(rp·x) has the logarithmic slope d ln L/d ln x = x·d(ln L)/dx = 4 + rp·x. -/
theorem ohmic_form_photocurrent_log_log_slope (x rp : ℝ) (hx : 0 < x) (hrp : 0 < rp) :
    x * deriv (fun x ↦ log (x ^ 4 * exp (rp * x))) x = 4 + rp * x := by
  have hder : HasDerivAt (fun x ↦ log (x ^ 4 * exp (rp * x))) _ x :=
    (((hasDerivAt_id' _).fun_pow 4).fun_mul ((hasDerivAt_id' _).const_mul rp).exp).log (by positivity)
  rw [hder.deriv]
  field_simp
  ring

end LightDrivenCopperTransferAcrossA
